import Mathlib

/-!
# Indium flux in silicon for a Gaussian profile in a linear interstitial gradient

Indium in silicon moves only as indium–interstitial pairs, in local equilibrium with immobile substitutional indium and free self-interstitials. Defects are dilute; temperature, stress and Fermi level are uniform, with no electric field. At depth x, the substitutional concentration is taken as the Gaussian Cg = A·exp(−(x − p)²/(2w²)), with peak concentration A, peak depth p and standard deviation w. The interstitial supersaturation (concentration divided by its equilibrium value) is prescribed as Sg = a + m·x, with surface value a and slope m. The pair concentration is q·Sg·Cg, where q is the ratio of pairs to substitutional atoms at Sg = 1, so total indium is Cg·(1 + q·Sg). The indium flux, positive toward greater depth, is −B·d(Sg·Cg)/dx, where B is the equilibrium diffusivity referred to the substitutional concentration. The depth and all parameters are positive.
-/

open Real

namespace IndiumFluxInSiliconForA

/-- For the Gaussian indium profile and linear supersaturation, the flux −B·d(Sg·Cg)/dx equals −B·Sg·Cg times the sum of the logarithmic gradients of the supersaturation, m/(a + m·x), and of the substitutional concentration, −(x − p)/w². -/
theorem flux_in_terms_of_logarithmic_gradients (x p w m a A B Cg Sg : ℝ) (hx : 0 < x) (hp : 0 < p) (hw : 0 < w) (hm : 0 < m)
    (ha : 0 < a) (hA : 0 < A) (hB : 0 < B)
    (eCg : Cg = A * exp ((-(x - p) ^ 2) / (2 * w ^ 2))) (eSg : Sg = a + m * x) :
    (-B) * deriv (fun x ↦ (a + m * x) * (A * exp ((-(x - p) ^ 2) / (2 * w ^ 2)))) x = (-B) * Sg * Cg * (m / (a + m * x) - (x - p) / w ^ 2) := by
  subst eSg eCg
  have hder : HasDerivAt (fun x ↦ (a + m * x) * (A * exp ((-(x - p) ^ 2) / (2 * w ^ 2)))) _ x :=
    (((hasDerivAt_id' _).const_mul m).const_add a).fun_mul (((((hasDerivAt_id' _).sub_const p).fun_pow 2).fun_neg.div_const (2 * w ^ 2)).exp.const_mul A)
  rw [hder.deriv]
  field_simp
  ring

/-- For the Gaussian indium profile and linear supersaturation, the logarithmic gradient of Sg·Cg equals that of the total indium concentration Cg·(1 + q·Sg) plus (m/Sg)/(1 + q·Sg), where m/Sg is the logarithmic gradient of the supersaturation. -/
theorem log_gradient_of_product_in_terms_of_total_indium (x p w m a q A Sg : ℝ) (hx : 0 < x) (hp : 0 < p) (hw : 0 < w) (hm : 0 < m) (ha : 0 < a)
    (hq : 0 < q) (hA : 0 < A) (eSg : Sg = a + m * x) :
    deriv (fun x ↦ log ((a + m * x) * (A * exp ((-(x - p) ^ 2) / (2 * w ^ 2))))) x = deriv (fun x ↦ log (A * exp ((-(x - p) ^ 2) / (2 * w ^ 2)) * (1 + q * (a + m * x)))) x + m / Sg / (1 + q * Sg) := by
  subst eSg
  have hder1 : HasDerivAt (fun x ↦ log ((a + m * x) * (A * exp ((-(x - p) ^ 2) / (2 * w ^ 2))))) _ x :=
    ((((hasDerivAt_id' _).const_mul m).const_add a).fun_mul (((((hasDerivAt_id' _).sub_const p).fun_pow 2).fun_neg.div_const (2 * w ^ 2)).exp.const_mul A)).log (by positivity)
  have hder2 : HasDerivAt (fun x ↦ log (A * exp ((-(x - p) ^ 2) / (2 * w ^ 2)) * (1 + q * (a + m * x)))) _ x :=
    ((((((hasDerivAt_id' _).sub_const p).fun_pow 2).fun_neg.div_const (2 * w ^ 2)).exp.const_mul A).fun_mul (((((hasDerivAt_id' _).const_mul m).const_add a).const_mul q).const_add 1)).log (by positivity)
  rw [hder1.deriv, hder2.deriv]
  field_simp
  ring

end IndiumFluxInSiliconForA
